import Mathlib

/-!
# Side-number variance of grain sections at maximum entropy

A planar section through a polycrystal is divided into cells with n = 3 to 9 sides, three edges meeting at every vertex. The mean of n is six. For a fixed variance of n, the distribution of largest entropy gives the n-sided cells the fraction exp(−b(n − 6)²)/Zb, where b > 0 is a dimensionless parameter set by the variance. Zb is the normalising sum of exp(−b(n − 6)²) over the seven classes, and mub is the variance of n, that is, the mean of (n − 6)². With q = exp(−b), the same sum and the same variance are written as Zq and muq. The fraction of six-sided cells is then 1/Zq.
-/

open Real

namespace SideNumberVarianceOfGrainSections

/-- The variance of the number of sides equals minus the derivative of the logarithm of the normalising sum with respect to b. -/
theorem variance_eq_neg_deriv_log_normalising_sum (b Zb mub : ℝ) (hb : 0 < b)
    (eZb : Zb = 1 + 2 * exp (-b) + 2 * exp ((-4) * b) + 2 * exp ((-9) * b))
    (emub : mub = (2 * exp (-b) + 8 * exp ((-4) * b) + 18 * exp ((-9) * b)) / Zb) :
    -deriv (fun b ↦ log (1 + 2 * exp (-b) + 2 * exp ((-4) * b) + 2 * exp ((-9) * b))) b = mub := by
  subst emub eZb
  have hder : HasDerivAt (fun b ↦ log (1 + 2 * exp (-b) + 2 * exp ((-4) * b) + 2 * exp ((-9) * b))) _ b :=
    (((((hasDerivAt_id' _).fun_neg.exp.const_mul 2).const_add 1).fun_add (((hasDerivAt_id' _).const_mul (-4)).exp.const_mul 2)).fun_add (((hasDerivAt_id' _).const_mul (-9)).exp.const_mul 2)).log (by positivity)
  rw [hder.deriv]
  ring

/-- The variance of the number of sides minus the fraction of cells that are not six-sided equals (6q⁴ + 16q⁹)/Zq. -/
theorem variance_sub_non_six_sided_fraction (q Zq muq : ℝ) (hq : 0 < q) (eZq : Zq = 1 + 2 * q + 2 * q ^ 4 + 2 * q ^ 9)
    (emuq : muq = (2 * q + 8 * q ^ 4 + 18 * q ^ 9) / Zq) :
    muq - (1 - 1 / Zq) = (6 * q ^ 4 + 16 * q ^ 9) / Zq := by
  subst emuq eZq
  field_simp
  ring

end SideNumberVarianceOfGrainSections
